import Mathlib

/-!
# Separating refraction shift and uniform strain with two grazing-incidence diffraction lines

X-rays strike a flat, non-absorbing polycrystalline film of refractive index 1 − δ at a fixed small angle α to the surface, at or above the critical angle. To leading order, refraction raises the detector angle 2θ of every line with steep exit by the same amount, u = α − √(α² − 2δ). A strain x, equal in all grains and directions, moves a line with strain-free Bragg angle θ_B by −2x tan θ_B to first order. The two shifts are taken to add.

For two lines, v = tan θ_B,1 and t = tan θ_B,2 are the tangents of their Bragg angles. Their offsets from the strain-free values of 2θ_B are then D₁ = u − 2xv and D₂ = u − 2xt, in radians. The theorems are algebraic consequences of these expressions, stated for positive u, v, t and positive x (an expansion).
-/

open Real

namespace SeparatingRefractionShiftAndUniformStrain

/-- For two lines with offsets D₁ = u − 2xv and D₂ = u − 2xt and different Bragg tangents v and t, the combination −(D₂ − D₁)/(2(t − v)) equals the strain x. Here x, u, v and t are positive. -/
theorem strain_from_two_line_offsets (x u v t : ℝ) (hx : 0 < x) (hu : 0 < u) (hv : 0 < v) (ht : 0 < t) (hne : 2 * (t - v) ≠ 0) :
    (-(u - 2 * x * t - (u - 2 * x * v))) / (2 * (t - v)) = x := by
  grind

/-- For two lines with offsets D₁ = u − 2xv and D₂ = u − 2xt and different Bragg tangents v and t, the combination (D₁t − D₂v)/(t − v) equals the refraction shift u. Here x, u, v and t are positive. -/
theorem refraction_shift_from_two_line_offsets (x u v t : ℝ) (hx : 0 < x) (hu : 0 < u) (hv : 0 < v) (ht : 0 < t) (hne : t - v ≠ 0) :
    ((u - 2 * x * v) * t - (u - 2 * x * t) * v) / (t - v) = u := by
  field_simp
  ring

end SeparatingRefractionShiftAndUniformStrain
